import Mathlib

/-!
# Charge transfer and switch heat in a Dickson charge pump

A Dickson pump passes charge through switches along pumping capacitors cc to an output reservoir cl, which feeds a constant load current I. The clock has frequency f and equal half periods.

A closed switch has resistance rr and joins capacitors of series capacitance cs. D0 is its initial voltage, and qt the charge passed by time t after closing. A complete transfer releases the heat cs·D0²/2. d1 and d2 are the voltages on cc and cl with all sources set to zero.

In the periodic state with complete transfers, each switch passes q = I/f per cycle, and vs is the output voltage when the last switch opens. Just before that switch closes, the last pumping node is at vs + q/cc and the output at vs − q/(2·cl). These circuit facts are premises; the theorems check algebra and calculus steps.
-/

open Real

namespace ChargeTransferAndSwitchHeatIn

/-- The charge qt = cs·D0·(1 − exp(−t/(rr·cs))) satisfies Ohm's law for the closed switch at t > 0: rr times its time derivative equals the remaining voltage D0 − qt/cs. -/
theorem exponential_charge_transfer_satisfies_ohms_law (rr D0 cs t qt : ℝ) (hrr : 0 < rr) (hD0 : 0 < D0) (hcs : 0 < cs) (ht : 0 < t)
    (eqt : qt = cs * D0 * (1 - exp ((-t) / (rr * cs)))) :
    rr * deriv (fun t ↦ cs * D0 * (1 - exp ((-t) / (rr * cs)))) t = D0 - qt / cs := by
  subst eqt
  have hder : HasDerivAt (fun t ↦ cs * D0 * (1 - exp ((-t) / (rr * cs)))) _ t :=
    (((hasDerivAt_id' _).fun_neg.div_const (rr * cs)).exp.const_sub 1).const_mul (cs * D0)
  rw [hder.deriv]
  field_simp
  ring

/-- The energy of capacitors cc and cl at voltages d1 and d2 exceeds their energy with the same total charge at a common voltage by half the series capacitance cc·cl/(cc + cl) times (d1 − d2)². -/
theorem energy_lost_in_charge_sharing (cc cl d1 d2 : ℝ) (hcc : 0 < cc) (hcl : 0 < cl) :
    cc * d1 ^ 2 / 2 + cl * d2 ^ 2 / 2 - (cc * d1 + cl * d2) ^ 2 / (2 * (cc + cl)) = cc * cl / (cc + cl) * (d1 - d2) ^ 2 / 2 := by
  field_simp
  ring

/-- The capacitance-weighted mean of the pumping node potential vs + q/cc and the output potential vs − q/(2·cl) equals vs + q/(2·(cc + cl)). -/
theorem output_voltage_after_last_switch_closes (vs q cc cl : ℝ) (hvs : 0 < vs) (hq : 0 < q) (hcc : 0 < cc) (hcl : 0 < cl) :
    (cc * (vs + q / cc) + cl * (vs - q / (2 * cl))) / (cc + cl) = vs + q / (2 * (cc + cl)) := by
  field_simp
  ring

/-- The heat in the last switch, half the series capacitance cc·cl/(cc + cl) times the square of the initial voltage q/cc + q/(2·cl), equals q²·(2·cl + cc)²/(8·cc·cl·(cc + cl)). -/
theorem last_switch_heat_closed_form (q cc cl : ℝ) (hq : 0 < q) (hcc : 0 < cc) (hcl : 0 < cl) :
    cc * cl / (cc + cl) * (q / cc + q / (2 * cl)) ^ 2 / 2 = q ^ 2 * (2 * cl + cc) ^ 2 / (8 * cc * cl * (cc + cl)) := by
  field_simp
  ring

/-- The heat in the last switch, q²·(2·cl + cc)²/(8·cc·cl·(cc + cl)), is the sum of the pumping capacitor term q²/(2·cc) and the reservoir term q²·cc/(8·cl·(cc + cl)). -/
theorem last_switch_heat_splits_into_pump_and_reservoir_terms (q cc cl : ℝ) (hq : 0 < q) (hcc : 0 < cc) (hcl : 0 < cl) :
    q ^ 2 * (2 * cl + cc) ^ 2 / (8 * cc * cl * (cc + cl)) = q ^ 2 / (2 * cc) + q ^ 2 * cc / (8 * cl * (cc + cl)) := by
  field_simp
  ring

end ChargeTransferAndSwitchHeatIn
